import Mathlib

/-!
# Reducing the Schrödinger equation to the Gauss hypergeometric equation

A map z(x) connects the Schrödinger equation ψ″+(2m/ħ²)(E−V)ψ=0 with the Gauss equation d²F/dz²+P·dF/dz+QF=0, whose parameters a, b, c are ga, gb, gc. The symbols lam, mu, nu are λ=c−1, μ=a+b−c, ν=b−a, here taken positive. Pz and Qz are the coefficients P(z) and Q(z) themselves, and Iz is the Gauss invariant I(z) in the normal form d²u/dz²+Iu=0.

The map must satisfy (2m/ħ²)(E−V)=z′²I+½{z,x}, where {z,x} is the Schwarzian derivative and primes mean d/dx. The constant k is an inverse length κ. For maps with z′=2κz(1−z), fC is z′² and ½{z,x}=−κ²; zE is such a map, giving the Eckart potential.

A graded heterojunction is modelled by the Rosen–Morse well V=Δz−4Uz(1−z), with z=(1+tanh κx)/2, U=εs(s+1) and ε=ħ²κ²/(2m). Ns is s−n for level n, and ds is the scaled band offset δ=Δ/(4ε).
-/

open Real

namespace ReducingTheSchrDingerEquationTo

/-- For z > 0, z ≠ 1, the coefficient P = [c − (a + b + 1)z]/[z(1 − z)] of the Gauss equation equals (1 + λ)/z − (1 + μ)/(1 − z). -/
theorem gauss_first_derivative_coefficient_partial_fractions (z lam mu nu ga gb gc Pz : ℝ) (hz : 0 < z) (hlam : 0 < lam) (hmu : 0 < mu) (hnu : 0 < nu)
    (hne : z * (1 - z) ≠ 0) (hne1 : 1 - z ≠ 0) (ega : ga = (1 + lam + mu - nu) / 2)
    (egb : gb = (1 + lam + mu + nu) / 2) (egc : gc = 1 + lam)
    (ePz : Pz = (gc - (ga + gb + 1) * z) / (z * (1 - z))) :
    Pz = (1 + lam) / z - (1 + mu) / (1 - z) := by
  subst ePz egc egb ega
  field_simp
  ring

/-- For z > 0, z ≠ 1, with P = [c − (a + b + 1)z]/[z(1 − z)] and Q = −ab/[z(1 − z)], the combination Q − ½ dP/dz − P²/4 equals I = [(1 − λ²)(1 − z) + (1 − μ²)z − (1 − ν²)z(1 − z)]/[4z²(1 − z)²]. -/
theorem gauss_invariant_from_coefficients (z lam mu nu Iz ga gb gc Pz Qz : ℝ) (hz : 0 < z) (hlam : 0 < lam) (hmu : 0 < mu)
    (hnu : 0 < nu) (hne : 4 * z ^ 2 * (1 - z) ^ 2 ≠ 0) (hne1 : z * (1 - z) ≠ 0)
    (eIz : Iz = ((1 - lam ^ 2) * (1 - z) + (1 - mu ^ 2) * z - (1 - nu ^ 2) * z * (1 - z)) / (4 * z ^ 2 * (1 - z) ^ 2))
    (ega : ga = (1 + lam + mu - nu) / 2) (egb : gb = (1 + lam + mu + nu) / 2)
    (egc : gc = 1 + lam) (ePz : Pz = (gc - (ga + gb + 1) * z) / (z * (1 - z)))
    (eQz : Qz = (-ga) * gb / (z * (1 - z))) :
    Qz - deriv (fun z ↦ (1 + lam - ((1 + lam + mu - nu) / 2 + (1 + lam + mu + nu) / 2 + 1) * z) / (z * (1 - z))) z / 2 - Pz ^ 2 / 4 = Iz := by
  subst eQz ePz egc egb ega eIz
  have hder : HasDerivAt (fun z ↦ (1 + lam - ((1 + lam + mu - nu) / 2 + (1 + lam + mu + nu) / 2 + 1) * z) / (z * (1 - z))) _ z :=
    (((hasDerivAt_id' _).const_mul ((1 + lam + mu - nu) / 2 + (1 + lam + mu + nu) / 2 + 1)).const_sub (1 + lam)).fun_div ((hasDerivAt_id' _).fun_mul ((hasDerivAt_id' _).const_sub 1)) hne1
  rw [hder.deriv]
  field_simp
  ring

/-- For z > 0, z ≠ 1, the sum (1 − λ²)/(4z²) + (1 − μ²)/[4(1 − z)²] + (1 − λ² − μ² + ν²)/[4z(1 − z)] equals the Gauss invariant written over the common denominator 4z²(1 − z)². -/
theorem gauss_invariant_over_common_denominator (z lam mu nu Iz : ℝ) (hz : 0 < z) (hlam : 0 < lam) (hmu : 0 < mu) (hnu : 0 < nu)
    (hne : 4 * z ^ 2 * (1 - z) ^ 2 ≠ 0) (hne1 : 4 * (1 - z) ^ 2 ≠ 0)
    (hne2 : 4 * z * (1 - z) ≠ 0)
    (eIz : Iz = ((1 - lam ^ 2) * (1 - z) + (1 - mu ^ 2) * z - (1 - nu ^ 2) * z * (1 - z)) / (4 * z ^ 2 * (1 - z) ^ 2)) :
    (1 - lam ^ 2) / (4 * z ^ 2) + (1 - mu ^ 2) / (4 * (1 - z) ^ 2) + (1 - lam ^ 2 - mu ^ 2 + nu ^ 2) / (4 * z * (1 - z)) = Iz := by
  subst eIz
  grind

/-- For z > 0, z ≠ 1 and z′² = 4κ²z²(1 − z)², the expression z′²I − κ² equals κ²[−λ²(1 − z) − μ²z + (ν² − 1)z(1 − z)]. -/
theorem scaled_invariant_minus_kappa_sq_eq_polynomial (z lam mu nu k Iz fC : ℝ) (hz : 0 < z) (hlam : 0 < lam) (hmu : 0 < mu) (hnu : 0 < nu)
    (hk : 0 < k) (hne : 4 * z ^ 2 * (1 - z) ^ 2 ≠ 0)
    (eIz : Iz = ((1 - lam ^ 2) * (1 - z) + (1 - mu ^ 2) * z - (1 - nu ^ 2) * z * (1 - z)) / (4 * z ^ 2 * (1 - z) ^ 2))
    (efC : fC = 4 * k ^ 2 * z ^ 2 * (1 - z) ^ 2) :
    fC * Iz - k ^ 2 = k ^ 2 * ((-lam ^ 2) * (1 - z) - mu ^ 2 * z + (nu ^ 2 - 1) * z * (1 - z)) := by
  subst efC eIz
  grind

/-- For x > 0 and κ > 0, the Eckart map z = (1 + coth κx)/2 satisfies dz/dx = 2κz(1 − z). -/
theorem eckart_map_satisfies_logistic_equation (x k zE : ℝ) (hx : 0 < x) (hk : 0 < k) (ezE : zE = (1 + cosh (k * x) / sinh (k * x)) / 2) :
    deriv (fun x ↦ (1 + cosh (k * x) / sinh (k * x)) / 2) x = 2 * k * zE * (1 - zE) := by
  subst ezE
  have hder : HasDerivAt (fun x ↦ (1 + cosh (k * x) / sinh (k * x)) / 2) _ x :=
    ((((hasDerivAt_id' _).const_mul k).cosh.fun_div ((hasDerivAt_id' _).const_mul k).sinh (by positivity)).const_add 1).div_const 2
  rw [hder.deriv]
  field_simp
  ring

/-- For s − n > 0 and δ > 0, the level parameters μₙ = s − n + δ/(s − n) and λₙ = s − n − δ/(s − n) of the Rosen–Morse well satisfy μₙ² − λₙ² = 4δ. -/
theorem rosen_morse_parameters_difference_of_squares (Ns ds : ℝ) (hNs : 0 < Ns) (hds : 0 < ds) :
    (Ns + ds / Ns) ^ 2 - (Ns - ds / Ns) ^ 2 = 4 * ds := by
  field_simp
  ring

end ReducingTheSchrDingerEquationTo
